import Mathlib

/-!
# The Anderson–Hasegawa double-exchange amplitude for two quantum core spins

An electron of spin s hops with spin-independent amplitude t between two sites carrying core spins S₁, S₂ of magnitude Sc (ħ=1). Infinite Hund coupling restricts the occupied site's spin to j=Sc+1/2 in the low-energy states. Stot is the total spin of cores and electron, and Kq=Stot+1/2. With L=S₁+S₂, each sector of fixed total spin and projection is spanned by states a (L=Kq−1) and b (L=Kq, absent for Kq=2Sc+1). In a and b, L·s and 2S₁·s share the expectation values lsa and lsb, respectively. The weights usq and vsq of a and b in the low-energy state with the electron on site 1 are their expectation values of the projector (Sc+1+2S₁·s)/(2Sc+1). The effective hopping amplitude divided by t, amp, is the overlap usq−vsq of the two sites' low-energy spin states. These angular-momentum relations are premises; the theorems prove the resulting algebra.
-/

open Real

namespace TheAndersonHasegawaDoubleExchangeAmplitude

/-- For site spin j = Sc + 1/2, the eigenvalue j(j+1) − Sc(Sc+1) − 3/4 of 2S₁·s equals Sc. -/
theorem spin_coupling_for_site_spin_plus_half (Sc : ℝ) (hSc : 0 < Sc) :
    (Sc + 1 / 2) * (Sc + 3 / 2) - Sc * (Sc + 1) - 3 / 4 = Sc := by
  ring

/-- For site spin j = Sc − 1/2, the eigenvalue j(j+1) − Sc(Sc+1) − 3/4 of 2S₁·s equals −(Sc + 1). -/
theorem spin_coupling_for_site_spin_minus_half (Sc : ℝ) (hSc : 0 < Sc) :
    (Sc - 1 / 2) * (Sc + 1 / 2) - Sc * (Sc + 1) - 3 / 4 = -(Sc + 1) := by
  ring

/-- In state a, with L = Kq − 1 and Stot = Kq − 1/2, the value [Stot(Stot+1) − L(L+1) − 3/4]/2 of L·s equals (Kq − 1)/2. -/
theorem l_dot_s_in_state_a (Kq lsa : ℝ) (hKq : 0 < Kq)
    (elsa : lsa = ((Kq - 1 / 2) * (Kq + 1 / 2) - (Kq - 1) * Kq - 3 / 4) / 2) :
    lsa = (Kq - 1) / 2 := by
  subst elsa
  ring

/-- In state b, with L = Kq and Stot = Kq − 1/2, the value [Stot(Stot+1) − L(L+1) − 3/4]/2 of L·s equals −(Kq + 1)/2. -/
theorem l_dot_s_in_state_b (Kq lsb : ℝ) (hKq : 0 < Kq)
    (elsb : lsb = ((Kq - 1 / 2) * (Kq + 1 / 2) - Kq * (Kq + 1) - 3 / 4) / 2) :
    lsb = (-(Kq + 1)) / 2 := by
  subst elsb
  ring

/-- With the value of L·s in state a inserted for lsa, the weight usq = (Sc + 1 + lsa)/(2Sc + 1) equals (1 + Kq/(2Sc + 1))/2. -/
theorem weight_of_state_a (Sc Kq lsa usq : ℝ) (hSc : 0 < Sc) (hKq : 0 < Kq)
    (elsa : lsa = ((Kq - 1 / 2) * (Kq + 1 / 2) - (Kq - 1) * Kq - 3 / 4) / 2)
    (eusq : usq = (Sc + 1 + lsa) / (2 * Sc + 1)) :
    usq = (1 + Kq / (2 * Sc + 1)) / 2 := by
  subst eusq elsa
  field_simp
  ring

/-- With the value of L·s in state b inserted for lsb, the weight vsq = (Sc + 1 + lsb)/(2Sc + 1) equals (1 − Kq/(2Sc + 1))/2. -/
theorem weight_of_state_b (Sc Kq lsb vsq : ℝ) (hSc : 0 < Sc) (hKq : 0 < Kq)
    (elsb : lsb = ((Kq - 1 / 2) * (Kq + 1 / 2) - Kq * (Kq + 1) - 3 / 4) / 2)
    (evsq : vsq = (Sc + 1 + lsb) / (2 * Sc + 1)) :
    vsq = (1 - Kq / (2 * Sc + 1)) / 2 := by
  subst evsq elsb
  field_simp
  ring

/-- The weight of state a minus the weight of state b, both written out with Kq = Stot + 1/2, equals (Stot + 1/2)/(2Sc + 1), the double-exchange amplitude in units of t. -/
theorem weight_difference_eq_double_exchange_amplitude (Sc Stot amp : ℝ) (hSc : 0 < Sc) (hStot : 0 < Stot)
    (eamp : amp = (Stot + 1 / 2) / (2 * Sc + 1)) :
    (Sc + 1 + ((Stot + 1 / 2 - 1 / 2) * (Stot + 1 / 2 + 1 / 2) - (Stot + 1 / 2 - 1) * (Stot + 1 / 2) - 3 / 4) / 2) / (2 * Sc + 1) - (Sc + 1 + ((Stot + 1 / 2 - 1 / 2) * (Stot + 1 / 2 + 1 / 2) - (Stot + 1 / 2) * (Stot + 1 / 2 + 1) - 3 / 4) / 2) / (2 * Sc + 1) = amp := by
  subst eamp
  ring

end TheAndersonHasegawaDoubleExchangeAmplitude
